import Mathlib

/-!
# Contact resistivity in thermionic emission: slopes in voltage and temperature

Electrons cross the barrier between a metal and an n-type semiconductor by thermionic emission alone. The current density is J = A*T²·exp(−qφ/kT)·(exp(qV/kT) − 1), with barrier φ in volts, elementary charge q, Boltzmann constant k, temperature T, Richardson constant A* and voltage V, positive when the metal is positive. The contact resistivity ρ is 1/(dJ/dV) at V = 0.

In the first theorem, v is qV/kT, and the barrier may shift with the voltage: qφ/kT = b + w·v, so b is its value at zero bias and w its slope in v. The function differentiated is J/(A*T²).

In the other two, φ and A* are constant and b is qφ/k, a temperature. There t is T, u is 1/T, and ρ is written without its constant factor k/(qA*), as exp(b/t)/t or u·exp(b·u).
-/

open Real

namespace ContactResistivityInThermionicEmissionSlopes

/-- If the barrier rises linearly with the voltage, the slope of J/(A*T²) against v at zero bias is exp(−b). It depends on the zero-bias barrier but not on w. -/
theorem zero_bias_current_slope_with_shifting_barrier (b w : ℝ) (hb : 0 < b) (hw : 0 < w) :
    deriv (fun v ↦ exp (-(b + w * v)) * (exp v - 1)) 0 = exp (-b) := by
  have hder : HasDerivAt (fun v ↦ exp (-(b + w * v)) * (exp v - 1)) _ 0 :=
    (((hasDerivAt_id' _).const_mul w).const_add b).fun_neg.exp.fun_mul ((hasDerivAt_id' _).exp.sub_const 1)
  rw [hder.deriv]
  norm_num

/-- The derivative of the logarithm of the contact resistivity with respect to temperature is −(1 + b/t)/t. -/
theorem log_resistivity_slope_in_temperature (t b : ℝ) (ht : 0 < t) (hb : 0 < b) :
    deriv (fun t ↦ log (exp (b / t) / t)) t = (-(1 + b / t)) / t := by
  have hder : HasDerivAt (fun t ↦ log (exp (b / t) / t)) _ t :=
    (((hasDerivAt_const _ b).fun_div (hasDerivAt_id' _) (by positivity)).exp.fun_div (hasDerivAt_id' _) (by positivity)).log (by positivity)
  rw [hder.deriv]
  field_simp
  ring

/-- The derivative of the logarithm of the contact resistivity with respect to inverse temperature is b + 1/u, which is the barrier term b plus the temperature itself. -/
theorem log_resistivity_slope_in_inverse_temperature (b u : ℝ) (hb : 0 < b) (hu : 0 < u) :
    deriv (fun u ↦ log (u * exp (b * u))) u = b + 1 / u := by
  have hder : HasDerivAt (fun u ↦ log (u * exp (b * u))) _ u :=
    ((hasDerivAt_id' _).fun_mul ((hasDerivAt_id' _).const_mul b).exp).log (by positivity)
  rw [hder.deriv]
  field_simp
  ring

end ContactResistivityInThermionicEmissionSlopes
